import Mathlib

/-!
# Transverse drift and instanton in a two-dimensional double well

A diffusion with weak isotropic noise in reduced coordinates x, y has the assumed drift b = −∇V + l, where V = U(x − q·y) + kap·y²/2 and U(z) = z⁴/4 − z²/2. Thus q shears the double well, and kap is the stiffness of the term kap·y²/2. The minima are (±1, 0) and the saddle is (0, 0). Vx and Vy denote ∂V/∂x and ∂V/∂y. The transverse drift l = (lx, ly) = cf·(−Vy, Vx) has strength cf = q + m·y, with slope m in y. The components of b are bx and by'. The instanton, the path of least action from a minimum to the saddle, follows the velocity field ∇V + l. Its x coordinate at reduced time t, coming from (−1, 0), is xq. The parameters q, m and kap are taken positive.
-/

open Real

namespace TransverseDriftAndInstantonInA

/-- For x > 0 and y > 0, the drift b = −∇V + l of the double well satisfies b·∇V = −|∇V|². -/
theorem drift_dot_gradient_eq_neg_gradient_sq (x y q m kap Vx Vy cf lx bx ly by' : ℝ) (hx : 0 < x) (hy : 0 < y) (hq : 0 < q)
    (hm : 0 < m) (hkap : 0 < kap)
    (eVx : Vx = deriv (fun x ↦ (x - q * y) ^ 4 / 4 - (x - q * y) ^ 2 / 2 + kap * y ^ 2 / 2) x)
    (eVy : Vy = deriv (fun y ↦ (x - q * y) ^ 4 / 4 - (x - q * y) ^ 2 / 2 + kap * y ^ 2 / 2) y)
    (ecf : cf = q + m * y) (elx : lx = (-cf) * Vy) (ebx : bx = (-Vx) + lx)
    (ely : ly = cf * Vx) (eby' : by' = (-Vy) + ly) :
    bx * Vx + by' * Vy = -(Vx ^ 2 + Vy ^ 2) := by
  subst eby' ely ebx elx ecf eVy eVx
  have hder1 : HasDerivAt (fun x ↦ (x - q * y) ^ 4 / 4 - (x - q * y) ^ 2 / 2 + kap * y ^ 2 / 2) _ x :=
    (((((hasDerivAt_id' _).sub_const (q * y)).fun_pow 4).div_const 4).fun_sub ((((hasDerivAt_id' _).sub_const (q * y)).fun_pow 2).div_const 2)).add_const (kap * y ^ 2 / 2)
  have hder2 : HasDerivAt (fun y ↦ (x - q * y) ^ 4 / 4 - (x - q * y) ^ 2 / 2 + kap * y ^ 2 / 2) _ y :=
    ((((((hasDerivAt_id' _).const_mul q).const_sub x).fun_pow 4).div_const 4).fun_sub (((((hasDerivAt_id' _).const_mul q).const_sub x).fun_pow 2).div_const 2)).fun_add ((((hasDerivAt_id' _).fun_pow 2).const_mul kap).div_const 2)
  rw [hder1.deriv, hder2.deriv]
  ring

/-- On the axis y = 0 with x > 0, the y component cf·∂V/∂x of the transverse drift equals −∂V/∂y. The y component of ∇V + l therefore vanishes there. -/
theorem instanton_velocity_y_component_vanishes_on_positive_x_axis (x q m kap : ℝ) (hx : 0 < x) (hq : 0 < q) (hm : 0 < m) (hkap : 0 < kap) :
    (q + m * 0) * deriv (fun x ↦ (x - q * 0) ^ 4 / 4 - (x - q * 0) ^ 2 / 2 + kap * 0 ^ 2 / 2) x = -deriv (fun y ↦ (x - q * y) ^ 4 / 4 - (x - q * y) ^ 2 / 2 + kap * y ^ 2 / 2) 0 := by
  have hder1 : HasDerivAt (fun x ↦ (x - q * 0) ^ 4 / 4 - (x - q * 0) ^ 2 / 2 + kap * 0 ^ 2 / 2) _ x :=
    (((((hasDerivAt_id' _).sub_const (q * 0)).fun_pow 4).div_const 4).fun_sub ((((hasDerivAt_id' _).sub_const (q * 0)).fun_pow 2).div_const 2)).add_const (kap * 0 ^ 2 / 2)
  have hder2 : HasDerivAt (fun y ↦ (x - q * y) ^ 4 / 4 - (x - q * y) ^ 2 / 2 + kap * y ^ 2 / 2) _ 0 :=
    ((((((hasDerivAt_id' _).const_mul q).const_sub x).fun_pow 4).div_const 4).fun_sub (((((hasDerivAt_id' _).const_mul q).const_sub x).fun_pow 2).div_const 2)).fun_add ((((hasDerivAt_id' _).fun_pow 2).const_mul kap).div_const 2)
  rw [hder1.deriv, hder2.deriv]
  ring

/-- For t > 0, the profile xq = −1/√(1 + exp(2(1 + q²)t)) satisfies d(xq)/dt = (1 + q²)(xq³ − xq), which is (1 + q²)·U′(xq). -/
theorem instanton_profile_solves_axial_equation (t q xq : ℝ) (ht : 0 < t) (hq : 0 < q)
    (exq : xq = (-1) / √(1 + exp (2 * (1 + q ^ 2) * t))) :
    deriv (fun t ↦ (-1) / √(1 + exp (2 * (1 + q ^ 2) * t))) t = (1 + q ^ 2) * (xq ^ 3 - xq) := by
  subst exq
  have hder : HasDerivAt (fun t ↦ (-1) / √(1 + exp (2 * (1 + q ^ 2) * t))) _ t :=
    (hasDerivAt_const _ (-1)).fun_div ((((hasDerivAt_id' _).const_mul (2 * (1 + q ^ 2))).exp.const_add 1).sqrt (by positivity)) (by positivity)
  rw [hder.deriv]
  field_simp
  rw [Real.sq_sqrt (by positivity)]
  ring

end TransverseDriftAndInstantonInA
